import Mathlib

/-!
# The Bell–Evans–Polanyi relation from crossing lines and parabolas

N₂ dissociates on a metal along a coordinate x. Two diabatic curves describe the intact molecule (U₁, minimum 0) and the adsorbed atoms (U₂, minimum at the reaction energy dl). Changing the surface shifts only U₂, rigidly. For dl = 0 the curves cross at x = 0 and height Ez, with slopes p and −q. Zero-point energies are omitted; without coupling, the crossing height is the barrier.

Straight lines, near the crossing: U₁ = Ez+p·x and U₂ = Ez+dl−q·x.

Parabolas, in units of Ez: U₁ = (1+a·t)² and U₂ = u+(1−(1−a)·t)², where a = p/(p+q), t = x·(p+q)/(2·Ez), and u (also written us) is dl/Ez. They cross where u = 2t+(2a−1)t². The local Bell–Evans–Polanyi coefficient aloc is U₁′/(U₁′−U₂′), with primes denoting derivatives in t.

A constant coupling vs mixes the two states, giving the lower energy eigenvalue Sy, both in units of Ez.
-/

open Real

namespace TheBellEvansPolanyiRelationFrom

/-- The straight reactant and product curves have the same energy at x = dl/(p+q). -/
theorem lines_cross_at_reaction_energy_over_slope_sum (p q Ez dl : ℝ) (hp : 0 < p) (hq : 0 < q) (hEz : 0 < Ez) :
    Ez + p * (dl / (p + q)) = Ez + dl - q * (dl / (p + q)) := by
  field_simp
  ring

/-- At the crossing x = dl/(p+q), the straight product curve has the height Ez + p/(p+q)·dl, linear in the reaction energy with coefficient p/(p+q). -/
theorem bell_evans_polanyi_for_straight_lines (p q Ez dl : ℝ) (hp : 0 < p) (hq : 0 < q) (hEz : 0 < Ez) :
    Ez + dl - q * (dl / (p + q)) = Ez + p / (p + q) * dl := by
  field_simp
  ring

/-- For uncoupled straight lines, the reverse barrier (the crossing height minus dl) has the derivative q/(p+q) with respect to the reverse reaction energy −dl. -/
theorem reverse_barrier_coefficient_for_straight_lines (p q Ez dl : ℝ) (hp : 0 < p) (hq : 0 < q) (hEz : 0 < Ez) :
    -deriv (fun dl ↦ Ez + p * (dl / (p + q)) - dl) dl = q / (p + q) := by
  have hder : HasDerivAt (fun dl ↦ Ez + p * (dl / (p + q)) - dl) _ dl :=
    ((((hasDerivAt_id' _).div_const (p + q)).const_mul p).const_add Ez).fun_sub (hasDerivAt_id' _)
  rw [hder.deriv]
  field_simp
  ring

/-- For a = 1/2 and an endothermic step (us > 0), the reactant parabola at the crossing t = us/(1+√(1+(2a−1)·us)) has the height (1+us/4)², in units of Ez. -/
theorem symmetric_parabolas_crossing_height (us : ℝ) (hus : 0 < us) (hne : 1 + √(1 + (2 * (1 / 2) - 1) * us) ≠ 0) :
    (1 + 1 / 2 * (us / (1 + √(1 + (2 * (1 / 2) - 1) * us)))) ^ 2 = (1 + us / 4) ^ 2 := by
  simp
  ring

/-- For the parabolas, the slope ratio U₁′/(U₁′−U₂′) equals a(1+a·t)/(1+(2a−1)t) wherever the denominators are nonzero. -/
theorem local_coefficient_of_parabolas (t u a aloc : ℝ) (ha : 0 < a) (hne : 1 + (2 * a - 1) * t ≠ 0)
    (hne1 : deriv (fun t ↦ (1 + a * t) ^ 2) t - deriv (fun t ↦ u + (1 - (1 - a) * t) ^ 2) t ≠ 0)
    (ealoc : aloc = a * (1 + a * t) / (1 + (2 * a - 1) * t)) :
    deriv (fun t ↦ (1 + a * t) ^ 2) t / (deriv (fun t ↦ (1 + a * t) ^ 2) t - deriv (fun t ↦ u + (1 - (1 - a) * t) ^ 2) t) = aloc := by
  subst ealoc
  have hder1 : HasDerivAt (fun t ↦ (1 + a * t) ^ 2) _ t :=
    (((hasDerivAt_id' _).const_mul a).const_add 1).fun_pow 2
  have hder2 : HasDerivAt (fun t ↦ u + (1 - (1 - a) * t) ^ 2) _ t :=
    ((((hasDerivAt_id' _).const_mul (1 - a)).const_sub 1).fun_pow 2).const_add u
  rw [hder1.deriv, hder2.deriv]
  field_simp
  ring

/-- The local coefficient a(1+a·t)/(1+(2a−1)t) has the derivative a(1−a)/(1+(2a−1)t)² with respect to t, wherever the denominator is nonzero. -/
theorem derivative_of_local_coefficient (t a : ℝ) (ha : 0 < a) (hne : 1 + (2 * a - 1) * t ≠ 0)
    (hne1 : (1 + (2 * a - 1) * t) ^ 2 ≠ 0) :
    deriv (fun t ↦ a * (1 + a * t) / (1 + (2 * a - 1) * t)) t = a * (1 - a) / (1 + (2 * a - 1) * t) ^ 2 := by
  have hder : HasDerivAt (fun t ↦ a * (1 + a * t) / (1 + (2 * a - 1) * t)) _ t :=
    ((((hasDerivAt_id' _).const_mul a).const_add 1).const_mul a).fun_div (((hasDerivAt_id' _).const_mul (2 * a - 1)).const_add 1) hne
  rw [hder.deriv]
  ring

/-- The local coefficient equals 1/2 at t = −(2a−1)/(a²+(1−a)²), provided its denominator is nonzero there. -/
theorem position_where_local_coefficient_is_half (a : ℝ) (ha : 0 < a)
    (hne : 1 + (2 * a - 1) * ((-(2 * a - 1)) / (a ^ 2 + (1 - a) ^ 2)) ≠ 0)
    (hne1 : a ^ 2 + (1 - a) ^ 2 ≠ 0) :
    a * (1 + a * ((-(2 * a - 1)) / (a ^ 2 + (1 - a) ^ 2))) / (1 + (2 * a - 1) * ((-(2 * a - 1)) / (a ^ 2 + (1 - a) ^ 2))) = 1 / 2 := by
  grind

/-- The reaction energy u = 2t+(2a−1)t² that puts the crossing of the parabolas at the reactant well, t = −1/a, is −1/a². -/
theorem reaction_energy_for_crossing_at_reactant_well (a : ℝ) (ha : 0 < a) :
    2 * ((-1) / a) + (2 * a - 1) * ((-1) / a) ^ 2 = (-1) / a ^ 2 := by
  field_simp
  ring

/-- The reaction energy u = 2t+(2a−1)t² that puts the crossing of the parabolas at the product well, t = 1/(1−a), is 1/(1−a)². -/
theorem reaction_energy_for_crossing_at_product_well (a : ℝ) (ha : 0 < a) (hne : 1 - a ≠ 0) (hne1 : (1 - a) ^ 2 ≠ 0) :
    2 * (1 / (1 - a)) + (2 * a - 1) * (1 / (1 - a)) ^ 2 = 1 / (1 - a) ^ 2 := by
  field_simp
  ring

/-- At zero reaction energy, the gap U₂−U₁ between the parabolas at the reactant well, t = −1/a, is 1/a² in units of Ez. -/
theorem diabatic_gap_at_reactant_well (a : ℝ) (ha : 0 < a) :
    0 + (1 - (1 - a) * ((-1) / a)) ^ 2 - (1 + a * ((-1) / a)) ^ 2 = 1 / a ^ 2 := by
  field_simp
  ring

/-- For parabolas with a = 1/2, zero reaction energy and coupling vs > 0, the lower eigenvalue (U₁+U₂)/2 − √((U₁−U₂)²/4+vs²) reduces to 1 + t²/4 − √(t²+vs²), in units of Ez. -/
theorem lower_eigenvalue_of_coupled_symmetric_parabolas (vs t Sy : ℝ) (hvs : 0 < vs) (eSy : Sy = 1 + t ^ 2 / 4 - √(t ^ 2 + vs ^ 2)) :
    ((1 + 1 / 2 * t) ^ 2 + (0 + (1 - (1 - 1 / 2) * t) ^ 2)) / 2 - √(((1 + 1 / 2 * t) ^ 2 - (0 + (1 - (1 - 1 / 2) * t) ^ 2)) ^ 2 / 4 + vs ^ 2) = Sy := by
  subst eSy
  ring

end TheBellEvansPolanyiRelationFrom
